import Mathlib

/-!
# Algebraic steps toward the order mα⁶ Hamiltonian and the Dirac energy of hydrogen 1S

An electron obeys the Dirac equation in the Coulomb potential V of a fixed point nucleus (ħ=c=m=1). Its two-component Hamiltonian through order (Zα)⁶ follows from Foldy–Wouthuysen rotations, or from eliminating the lower component, giving H+h₄+h₆, and restoring the norm with exp(T₂+T₄). Here H = p²/2+V, and subscripts give the order in Zα.

Let P = σ·p and K = −[P,[P,V]]. In terms linear in V, the monomial xʲyᵏ stands for PʲVPᵏ; the theorems take x and y as positive reals.

For the Schrödinger ground state ψ ∝ exp(−r), in scaled units, r is the distance from the nucleus in units of 1/(Zα), En = −1/2 the energy, Vc = −1/r the potential, and Wc = En−Vc. Rc is the function R in H₄ψ = Rψ + (H−En)Vψ/4, where H₄ = (K−p⁴)/8; its form Rc = −Wc²/2 + (dVc/dr)/4 is a premise.
-/

open Real

namespace AlgebraicStepsTowardTheOrderM

/-- The polynomials for the sixth-order Foldy–Wouthuysen terms [P,[P,[P,[P,V]]]]/384 and [P³,[P,V]]/12 add up to the polynomial for (5/128)[p²,[p²,V]] − (3/64){p²,K}. -/
theorem foldy_wouthuysen_sixth_order_terms_linear_in_potential (x y : ℝ) (hx : 0 < x) (hy : 0 < y) :
    (x - y) ^ 4 / 384 + (x ^ 3 - y ^ 3) * (x - y) / 12 = 5 * (x ^ 2 - y ^ 2) ^ 2 / 128 + 3 * (x ^ 2 + y ^ 2) * (x - y) ^ 2 / 64 := by
  ring

/-- The polynomials for the parts linear in V of h₆, [T₂,h₄], [T₄,H] and ½[T₂,[T₂,H]], which arise from eliminating the lower component and restoring the norm, add up to the polynomial for (1/128)[p²,[p²,V]] − (3/64){p²,K}. -/
theorem lower_component_elimination_sixth_order_terms_linear_in_potential (x y : ℝ) (hx : 0 < x) (hy : 0 < y) :
    x * (x - y) * (2 * x ^ 2 + x * y + 2 * y ^ 2) / 16 - x * (x - y) ^ 2 * (x + y) / 32 + (x - y) ^ 2 * (x ^ 2 - y ^ 2) / 32 - 5 * (x ^ 4 - y ^ 4) / 64 + (x ^ 2 - y ^ 2) ^ 2 / 128 = (x ^ 2 - y ^ 2) ^ 2 / 128 + 3 * (x ^ 2 + y ^ 2) * (x - y) ^ 2 / 64 := by
  ring

end AlgebraicStepsTowardTheOrderM
